import Mathlib

/-!
# Biaxial moduli and bond statistics of a coherent SiGe superlattice

A SiGe superlattice consists of flat, coherent layers that share one in-plane lattice and are free to expand along their normal. Elasticity is linear and cubic, with stiffnesses c11, c12 and c44 (C₁₁, C₁₂, C₄₄) independent of composition. The in-plane elastic strain of a layer is p, and Bs stands for c11 + 2·c12. Ys001 and Ys111 are the biaxial moduli of (001) and (111) layers, defined so that the elastic energy per volume is the modulus times p².

The atoms are randomly mixed on a diamond lattice with lattice parameter al. The Ge fractions at the two sites of a nearest-neighbour bond are y and yj. The components of the Ge-fraction gradient along the cubic axes are g1, g2 and g3.
-/

open Real

namespace BiaxialModuliAndBondStatisticsOf

/-- For a (001) layer with in-plane strain p and normal strain −2·c12·p/c11, the elastic energy density equals Ys001·p². -/
theorem elastic_energy_001_eq_modulus_mul_strain_sq (p c11 c12 Ys001 : ℝ) (hp : 0 < p) (hc11 : 0 < c11) (hc12 : 0 < c12)
    (eYs001 : Ys001 = c11 + c12 - 2 * c12 ^ 2 / c11) :
    c11 * (p ^ 2 + ((-2) * c12 * p / c11) ^ 2 / 2) + c12 * (p ^ 2 + 2 * p * ((-2) * c12 * p / c11)) = Ys001 * p ^ 2 := by
  subst eYs001
  field_simp
  ring

/-- The (111) biaxial modulus minus the (001) biaxial modulus equals a fraction whose numerator is Bs² times 2·c44 − c11 + c12 and whose denominator is c11·(Bs + 4·c44). -/
theorem biaxial_modulus_111_sub_001_factorised (c11 c12 c44 Bs Ys001 Ys111 : ℝ) (hc11 : 0 < c11) (hc12 : 0 < c12) (hc44 : 0 < c44)
    (eBs : Bs = c11 + 2 * c12) (eYs001 : Ys001 = c11 + c12 - 2 * c12 ^ 2 / c11)
    (eYs111 : Ys111 = 6 * c44 * Bs / (Bs + 4 * c44)) :
    Ys111 - Ys001 = Bs ^ 2 * (2 * c44 - c11 + c12) / (c11 * (Bs + 4 * c44)) := by
  subst eYs111 eYs001 eBs
  field_simp
  ring

/-- The probability that a bond joins unlike atoms is the sum of one term for each site, y·(1 − y) and yj·(1 − yj), and the squared difference of the two Ge fractions. -/
theorem unlike_bond_probability_eq_site_terms_add_sq_difference (y yj : ℝ) (hy : 0 < y) (hyj : 0 < yj) :
    y * (1 - yj) + yj * (1 - y) = y * (1 - y) + yj * (1 - yj) + (y - yj) ^ 2 := by
  ring

/-- The squared scalar products of the composition gradient with the four bond vectors of a diamond-lattice site add up to al²/4 times the squared magnitude of the gradient. -/
theorem sum_sq_gradient_along_diamond_bonds (al g1 g2 g3 : ℝ) (hal : 0 < al) (hg1 : 0 < g1) (hg2 : 0 < g2) (hg3 : 0 < g3) :
    (al / 4) ^ 2 * ((g1 + g2 + g3) ^ 2 + (g1 - g2 - g3) ^ 2 + ((-g1) + g2 - g3) ^ 2 + ((-g1) - g2 + g3) ^ 2) = al ^ 2 * (g1 ^ 2 + g2 ^ 2 + g3 ^ 2) / 4 := by
  ring

end BiaxialModuliAndBondStatisticsOf
